import Mathlib

/-!
# Recombination through an interface trap and the midgap peak rate

Electrons and holes recombine through a trap level at a semiconductor surface. Both carriers have the same capture cross-section σ and thermal speed vth. The surface densities of electrons and holes are ns and ps. The emission densities en and ep are the emission rates of electrons from a filled trap and of holes from an empty trap, each divided by σ vth. The fraction of traps occupied by an electron is fo.

For the peak rate under a forward bias V, a = exp(qV/2kT), with q the elementary charge, k the Boltzmann constant and T the temperature. The carriers are nondegenerate, their quasi-Fermi levels are split by qV, and at the peak both surface densities equal ni a, where ni is the intrinsic density. A midgap level lies at the intrinsic level, so both its emission densities equal ni.
-/

open Real

namespace RecombinationThroughAnInterfaceTrapAnd

/-- With the trap occupation (ns + ep)/(ns + ps + en + ep), the net capture of electrons equals the net capture of holes. -/
theorem net_electron_capture_eq_net_hole_capture (ns ps en ep fo : ℝ) (hns : 0 < ns) (hps : 0 < ps) (hen : 0 < en) (hep : 0 < ep)
    (efo : fo = (ns + ep) / (ns + ps + en + ep)) :
    ns * (1 - fo) - en * fo = ps * fo - ep * (1 - fo) := by
  subst efo
  field_simp
  ring

/-- At the same occupation, the net electron capture rate per trap, divided by σ vth, is (ns ps − en ep)/(ns + ps + en + ep). -/
theorem net_electron_capture_eq_density_formula (ns ps en ep fo : ℝ) (hns : 0 < ns) (hps : 0 < ps) (hen : 0 < en) (hep : 0 < ep)
    (efo : fo = (ns + ep) / (ns + ps + en + ep)) :
    ns * (1 - fo) - en * fo = (ns * ps - en * ep) / (ns + ps + en + ep) := by
  subst efo
  field_simp
  ring

/-- The peak recombination rate per midgap trap in units of σ vth ni, (a² − 1)/(2(a + 1)), equals (a − 1)/2. -/
theorem midgap_peak_rate_simplified (a : ℝ) (ha : 0 < a) :
    (a ^ 2 - 1) / (2 * (a + 1)) = (a - 1) / 2 := by
  field_simp
  ring

end RecombinationThroughAnInterfaceTrapAnd
